import Mathlib

/-!
# Survival of physisorbed precursor molecules during a purge and its temperature ceiling

Precursor molecules physisorbed on an inert surface desorb independently during a purge of duration t at constant temperature T. None arrives or returns. The desorption rate constant is ν·exp(−E/(k_B·T)), where k_B is Boltzmann's constant and the desorption energy E and prefactor ν are positive and independent of temperature and coverage.

In the theorems, tt is the purge duration t, kk is the desorption rate constant, x is the absolute temperature T, bb is the temperature E/k_B, aa is the dimensionless product ν·t, and ff is the fraction required to survive. The function log is the natural logarithm.

The surviving fraction is S = exp(−kk·tt) = exp(−aa·exp(−bb/x)). Write Λ = log(aa/log(1/ff)) and T_c = bb/Λ. For 0 < ff < 1 and aa > log(1/ff), T_c is the ceiling: the highest temperature at which at least the fraction ff survives.
-/

open Real

namespace SurvivalOfPhysisorbedPrecursorMoleculesDuring

/-- At a fixed desorption rate constant kk, the derivative of the surviving fraction S = exp(−kk·tt) with respect to the purge duration tt is −kk·S. -/
theorem surviving_fraction_deriv_purge_duration (tt kk : ℝ) (htt : 0 < tt) (hkk : 0 < kk) :
    deriv (fun tt ↦ exp ((-kk) * tt)) tt = (-kk) * exp ((-kk) * tt) := by
  have hder : HasDerivAt (fun tt ↦ exp ((-kk) * tt)) _ tt :=
    ((hasDerivAt_id' _).const_mul (-kk)).exp
  rw [hder.deriv]
  ring

/-- At fixed aa = ν·t and bb = E/k_B, the derivative of the surviving fraction S with respect to the temperature x is −S·aa·exp(−bb/x)·bb/x². -/
theorem surviving_fraction_deriv_temperature (x bb aa : ℝ) (hx : 0 < x) (hbb : 0 < bb) (haa : 0 < aa) :
    deriv (fun x ↦ exp ((-aa) * exp ((-bb) / x))) x = (-exp ((-aa) * exp ((-bb) / x))) * aa * exp ((-bb) / x) * bb / x ^ 2 := by
  have hder : HasDerivAt (fun x ↦ exp ((-aa) * exp ((-bb) / x))) _ x :=
    (((hasDerivAt_const _ (-bb)).fun_div (hasDerivAt_id' _) (by positivity)).exp.const_mul (-aa)).exp
  rw [hder.deriv]
  ring

/-- At fixed bb and ff, the derivative of the ceiling expression T_c with respect to aa = ν·t is −T_c/(aa·Λ), provided Λ and log(1/ff) are nonzero. -/
theorem ceiling_deriv_prefactor_times_duration (bb aa ff : ℝ) (hbb : 0 < bb) (haa : 0 < aa) (hff : 0 < ff)
    (hne : log (aa / log (1 / ff)) ≠ 0) (hne1 : log (1 / ff) ≠ 0)
    (hne2 : aa * log (aa / log (1 / ff)) ≠ 0) :
    deriv (fun aa ↦ bb / log (aa / log (1 / ff))) aa = (-(bb / log (aa / log (1 / ff)))) / (aa * log (aa / log (1 / ff))) := by
  have hder : HasDerivAt (fun aa ↦ bb / log (aa / log (1 / ff))) _ aa :=
    (hasDerivAt_const _ bb).fun_div (((hasDerivAt_id' _).div_const (log (1 / ff))).log (by positivity)) hne
  rw [hder.deriv]
  field_simp
  ring

/-- At fixed aa and bb, the derivative of the ceiling expression T_c with respect to the required fraction ff is −T_c/(Λ·ff·log(1/ff)), provided Λ and log(1/ff) are nonzero. -/
theorem ceiling_deriv_required_fraction (bb aa ff : ℝ) (hbb : 0 < bb) (haa : 0 < aa) (hff : 0 < ff)
    (hne : log (aa / log (1 / ff)) ≠ 0) (hne1 : log (1 / ff) ≠ 0)
    (hne2 : log (aa / log (1 / ff)) * ff * log (1 / ff) ≠ 0) :
    deriv (fun ff ↦ bb / log (aa / log (1 / ff))) ff = (-(bb / log (aa / log (1 / ff)))) / (log (aa / log (1 / ff)) * ff * log (1 / ff)) := by
  have hder : HasDerivAt (fun ff ↦ bb / log (aa / log (1 / ff))) _ ff :=
    (hasDerivAt_const _ bb).fun_div (((hasDerivAt_const _ aa).fun_div (((hasDerivAt_const _ 1).fun_div (hasDerivAt_id' _) (by positivity)).log (by positivity)) hne1).log (by positivity)) hne
  rw [hder.deriv]
  field_simp
  ring

end SurvivalOfPhysisorbedPrecursorMoleculesDuring
